import Mathlib

/-!
# Field of the injected plasma in a p⁺–p–n⁺ diode

A p-type base lies between a p⁺ anode and an n⁺ cathode under forward bias. In steady state a dense electron–hole plasma moves by drift alone, with constant mobilities μₙ, μₚ and lifetime τ. The field E is zero at both contacts. The variable s is defined by dx = E ds, where x is the distance from the anode; s = 0 at the anode and s = st at the cathode. With elementary charge q, permittivity ε, thermal hole and electron densities p₀ and n₀, and current density J, k = q(p₀ − n₀)/ε and a = J/(ε μₙ μₚ τ). The field obeys E″ + k E′ = −a, with primes for d/ds. Its solution is E(s) = (a/k)·[st·(1 − exp(−k·s))/(1 − exp(−k·st)) − s], and es is its value at s. By Poisson's equation, k·E + E′ is q/ε times (p − n)·E, with p and n the hole and electron densities.
-/

open Real

namespace FieldOfTheInjectedPlasmaIn

/-- The formula for the field gives zero at the cathode, s = st. -/
theorem field_eq_zero_at_cathode (st k a : ℝ) (hst : 0 < st) (hk : 0 < k) (ha : 0 < a) (hne : 1 - exp ((-k) * st) ≠ 0) :
    a / k * (st * (1 - exp ((-k) * st)) / (1 - exp ((-k) * st)) - st) = 0 := by
  grind

/-- For the field formula, k times the field plus the derivative of the field with respect to s equals a·(st/(1 − exp(−k·st)) − 1/k − s). -/
theorem k_mul_field_add_deriv_eq_linear_in_s (s st k a es : ℝ) (hs : 0 < s) (hst : 0 < st) (hk : 0 < k) (ha : 0 < a)
    (hne : 1 - exp ((-k) * st) ≠ 0)
    (ees : es = a / k * (st * (1 - exp ((-k) * s)) / (1 - exp ((-k) * st)) - s)) :
    k * es + deriv (fun s ↦ a / k * (st * (1 - exp ((-k) * s)) / (1 - exp ((-k) * st)) - s)) s = a * (st / (1 - exp ((-k) * st)) - 1 / k - s) := by
  subst ees
  have hder : HasDerivAt (fun s ↦ a / k * (st * (1 - exp ((-k) * s)) / (1 - exp ((-k) * st)) - s)) _ s :=
    ((((((hasDerivAt_id' _).const_mul (-k)).exp.const_sub 1).const_mul st).div_const (1 - exp ((-k) * st))).fun_sub (hasDerivAt_id' _)).const_mul (a / k)
  rw [hder.deriv]
  field_simp
  ring

end FieldOfTheInjectedPlasmaIn
